import Mathlib

/-!
# Relaxation identities for a three-state one-step process

A Markov process on the states 0, 1, 2 jumps between neighbouring states and has reflecting ends. The positive, constant rates are g0 (0→1), g1 (1→2), r1 (1→0) and r2 (2→1). Detailed balance gives the stationary probabilities q0 = 1/Z3, q1 = g0/(r1·Z3) and q2 = g0·g1/(r1·r2·Z3), where Z3 = 1 + g0/r1 + g0·g1/(r1·r2) is the normalising sum.

The relative occupations h0, h1, h2 are the current probabilities divided by the stationary ones, so state n has probability Pn = qn·hn. The theorems allow any real values for them. The master equation gives dPn/dt as inflow minus outflow. The distance from the stationary distribution is D = Σ qn·(hn − 1)², with time derivative dD/dt = 2·Σ (hn − 1)·dPn/dt. For normalised Pn, D is the variance of h under the stationary distribution.
-/

open Real

namespace RelaxationIdentitiesForAThreeState

/-- The expression 2·Σ (hn − 1)·dPn/dt for dD/dt, with each dPn/dt replaced by the right side of the master equation, equals −2·[r1·q1·(h1 − h0)² + r2·q2·(h2 − h1)²]. The weights r1·q1 and r2·q2 are the stationary one-way traffic on the links 0–1 and 1–2. -/
theorem three_state_distance_rate_eq_neg_two_link_sum (g0 g1 r1 r2 h0 h1 h2 Z3 q0 q1 q2 : ℝ) (hg0 : 0 < g0) (hg1 : 0 < g1) (hr1 : 0 < r1)
    (hr2 : 0 < r2) (eZ3 : Z3 = 1 + g0 / r1 + g0 * g1 / (r1 * r2)) (eq0 : q0 = 1 / Z3)
    (eq1 : q1 = g0 / (r1 * Z3)) (eq2 : q2 = g0 * g1 / (r1 * r2 * Z3)) :
    2 * ((h0 - 1) * (r1 * q1 * h1 - g0 * q0 * h0) + (h1 - 1) * (g0 * q0 * h0 + r2 * q2 * h2 - (g1 + r1) * q1 * h1) + (h2 - 1) * (g1 * q1 * h1 - r2 * q2 * h2)) = (-2) * (r1 * q1 * (h1 - h0) ^ 2 + r2 * q2 * (h2 - h1) ^ 2) := by
  subst eq2 eq1 eq0 eZ3
  field_simp
  ring

/-- The variance of the relative occupation h under the stationary distribution equals the sum of qi·qj·(hj − hi)² over the three pairs of states i < j. -/
theorem three_state_variance_eq_sum_over_pairs (g0 g1 r1 r2 h0 h1 h2 Z3 q0 q1 q2 : ℝ) (hg0 : 0 < g0) (hg1 : 0 < g1) (hr1 : 0 < r1)
    (hr2 : 0 < r2) (eZ3 : Z3 = 1 + g0 / r1 + g0 * g1 / (r1 * r2)) (eq0 : q0 = 1 / Z3)
    (eq1 : q1 = g0 / (r1 * Z3)) (eq2 : q2 = g0 * g1 / (r1 * r2 * Z3)) :
    q0 * h0 ^ 2 + q1 * h1 ^ 2 + q2 * h2 ^ 2 - (q0 * h0 + q1 * h1 + q2 * h2) ^ 2 = q0 * q1 * (h1 - h0) ^ 2 + q0 * q2 * (h2 - h0) ^ 2 + q1 * q2 * (h2 - h1) ^ 2 := by
  subst eq2 eq1 eq0 eZ3
  field_simp
  ring

end RelaxationIdentitiesForAThreeState
